import Mathlib

/-!
# Tunnelling of a valley with large transverse momentum: images, matching and decay constant

An electron tunnels from a semiconductor through a uniform barrier (isotropic parabolic band, zone-centre minimum) into a metal, conserving energy and, up to reciprocal vectors, transverse wavevector. With ka the decay constant at zero transverse wavevector and kk the transverse wavevector's length, the decay constant is κ = √(ka²+kk²). For thickness d, the exponential suppression relative to a zone-centre valley at equal energy is exp(−2dΔ), where Δ = κ−ka.

On the (100) face of a face-centred cubic lattice with cube edge a, in units of 2π/a, a side valley lies at (xs, 0); adding a reciprocal vector (n1, n2) gives an image.

The normal velocities in semiconductor and metal are u and v, and w = ħκ/m, with m the mass in the barrier. Matching plane waves at the interfaces gives the transmission probability 4uvw²/(w²(u+v)² + Pq·sinh²(κd)), where Pq = (u²+w²)(v²+w²).
-/

open Real

namespace TunnellingOfAValleyWithLarge

/-- For positive xs, n1 and n2, the squared length of the image (xs + n1, n2) exceeds that of the valley centre (xs, 0) by n1² + n2² + 2·xs·n1, in units of (2π/a)². -/
theorem image_squared_length_excess (xs n1 n2 : ℝ) (hxs : 0 < xs) (hn1 : 0 < n1) (hn2 : 0 < n2) :
    (xs + n1) ^ 2 + n2 ^ 2 - xs ^ 2 = n1 ^ 2 + n2 ^ 2 + 2 * xs * n1 := by
  ring

/-- The image of the valley centre (xs, 0) under the shift (−1/2, −1/2), a reciprocal vector when the interface period is doubled along (1, 1), has squared length xs² − xs + 1/2, in units of (2π/a)². -/
theorem doubled_period_image_squared_length (xs : ℝ) (hxs : 0 < xs) :
    (xs - 1 / 2) ^ 2 + (1 / 2) ^ 2 = xs ^ 2 - xs + 1 / 2 := by
  ring

/-- The sum w²(u + v)² + (w² − uv)², which is the coefficient of sinh²(κd) in the denominator of the transmission probability, equals the product Pq = (u² + w²)(v² + w²). -/
theorem transmission_denominator_coefficient_factorizes (u v w Pq : ℝ) (hu : 0 < u) (hv : 0 < v) (hw : 0 < w)
    (ePq : Pq = (u ^ 2 + w ^ 2) * (v ^ 2 + w ^ 2)) :
    w ^ 2 * (u + v) ^ 2 + (w ^ 2 - u * v) ^ 2 = Pq := by
  subst ePq
  ring

/-- At fixed transverse wavenumber kk > 0, the derivative of the excess decay constant Δ = √(ka² + kk²) − ka with respect to the zone-centre decay constant ka > 0 is ka/κ − 1. -/
theorem excess_decay_constant_deriv_wrt_zone_centre_decay_constant (ka kk : ℝ) (hka : 0 < ka) (hkk : 0 < kk) :
    deriv (fun ka ↦ √(ka ^ 2 + kk ^ 2) - ka) ka = ka / √(ka ^ 2 + kk ^ 2) - 1 := by
  have hder : HasDerivAt (fun ka ↦ √(ka ^ 2 + kk ^ 2) - ka) _ ka :=
    ((((hasDerivAt_id' _).fun_pow 2).add_const (kk ^ 2)).sqrt (by positivity)).fun_sub (hasDerivAt_id' _)
  rw [hder.deriv]
  ring

/-- At fixed zone-centre decay constant ka > 0, the derivative of the excess decay constant Δ = √(ka² + kk²) − ka with respect to the transverse wavenumber kk > 0 is kk/κ. -/
theorem excess_decay_constant_deriv_wrt_transverse_wavenumber (ka kk : ℝ) (hka : 0 < ka) (hkk : 0 < kk) :
    deriv (fun kk ↦ √(ka ^ 2 + kk ^ 2) - ka) kk = kk / √(ka ^ 2 + kk ^ 2) := by
  have hder : HasDerivAt (fun kk ↦ √(ka ^ 2 + kk ^ 2) - ka) _ kk :=
    ((((hasDerivAt_id' _).fun_pow 2).const_add (ka ^ 2)).sqrt (by positivity)).sub_const ka
  rw [hder.deriv]
  ring

end TunnellingOfAValleyWithLarge
